import Mathlib

/-!
# Lloyd's mirror: path difference and edge visibility

In a Lloyd's mirror, a plane wave falls on a non-reflecting wafer both directly and after reflection from a mirror perpendicular to the wafer. The refractive index is 1, and the electric field is parallel to both surfaces. The mirror multiplies the amplitude by −r, with 0 < r ≤ 1.

The symbol s is sin θ, where θ is the angle of incidence from the wafer normal, and L is the central vacuum wavelength λ₀. At distance x from the mirror, the path difference is 2xs. The fringe period is L/(2s), and the fringe order m is x divided by this period; dark fringes have integer m.

Visibility is (I₊ − I₋)/(I₊ + I₋), where I₊ and I₋ are the upper and lower intensity envelopes. At the mirror edge these are (1 + r)² and (1 − r)², in units of the incident intensity.
-/

open Real

namespace LloydSMirrorPathDifferenceAnd

/-- At the position x = mL/(2s) of fringe order m > 0, the path difference 2xs equals mL, whatever the positive value of s = sin θ. -/
theorem path_difference_eq_order_mul_wavelength (s L m : ℝ) (hs : 0 < s) (hL : 0 < L) (hm : 0 < m) :
    2 * (m * L / (2 * s)) * s = m * L := by
  field_simp

/-- The intensity envelopes (1 + r)² and (1 − r)² at the mirror edge give the visibility 2r/(1 + r²). -/
theorem edge_visibility_from_envelopes (r : ℝ) (hr : 0 < r) (hne : (1 + r) ^ 2 + (1 - r) ^ 2 ≠ 0) :
    ((1 + r) ^ 2 - (1 - r) ^ 2) / ((1 + r) ^ 2 + (1 - r) ^ 2) = 2 * r / (1 + r ^ 2) := by
  field_simp
  ring

/-- The edge visibility 2r/(1 + r²) differs from 1 by the loss (1 − r)²/(1 + r²). -/
theorem edge_visibility_loss_eq (r : ℝ) (hr : 0 < r) :
    1 - 2 * r / (1 + r ^ 2) = (1 - r) ^ 2 / (1 + r ^ 2) := by
  field_simp
  ring

end LloydSMirrorPathDifferenceAnd
